import Mathlib

/-!
# HF Adsorption on Silicon Dioxide

HF gas strikes a cold, flat, initially bare silicon dioxide surface. In the model, molecules stick with a constant probability s and are lost only by thermal desorption from exposed positions, with the same binding energy and attempt frequency ν on oxide and on condensed HF. A layer fills completely before the next one starts.

For the filling of the first layer, J is the number of molecules that stick per unit area and time, kd is the desorption rate per adsorbed molecule, and t is the time.

At the onset temperature, adsorption balances desorption from a full layer with N sites per unit area. Here en is the binding energy, kk is the Boltzmann constant, y is ln G with G the incident flux, and big is ln(νN/s). Both logarithms are of numerical values in one common set of units.
-/

open Real

namespace HfAdsorptionOnSiliconDioxide

/-- The number of adsorbed molecules per unit area, n(t) = (J/kd)·(1 − exp(−kd·t)), satisfies the adsorption–desorption equation dn/dt = J − kd·n. -/
theorem first_layer_coverage_satisfies_rate_equation (J kd t : ℝ) (hJ : 0 < J) (hkd : 0 < kd) (ht : 0 < t) :
    deriv (fun t ↦ J / kd * (1 - exp ((-kd) * t))) t = J - kd * (J / kd * (1 - exp ((-kd) * t))) := by
  have hder : HasDerivAt (fun t ↦ J / kd * (1 - exp ((-kd) * t))) _ t :=
    (((hasDerivAt_id' _).const_mul (-kd)).exp.const_sub 1).const_mul (J / kd)
  rw [hder.deriv]
  field_simp
  ring

/-- The onset temperature T = en/(kk·(big − y)) has the derivative kk·T²/en with respect to the logarithm y of the incident flux. -/
theorem deriv_onset_temperature_wrt_log_flux (en kk y big : ℝ) (hen : 0 < en) (hkk : 0 < kk) (hy : 0 < y) (hbig : 0 < big)
    (hne : kk * (big - y) ≠ 0) :
    deriv (fun y ↦ en / (kk * (big - y))) y = kk * (en / (kk * (big - y))) ^ 2 / en := by
  have hder : HasDerivAt (fun y ↦ en / (kk * (big - y))) _ y :=
    (hasDerivAt_const _ en).fun_div (((hasDerivAt_id' _).const_sub big).const_mul kk) hne
  rw [hder.deriv]
  field_simp
  ring

end HfAdsorptionOnSiliconDioxide
